import Mathlib

/-!
# Donor occupation and the slope of the charge density in an n-type semiconductor

A homogeneous semiconductor in thermal equilibrium at temperature T contains one species of independent donors and no acceptors. A donor is either ionised, with charge +e, or neutral, with one bound electron in any of g states of energy E_d. The Fermi level E_F and the donor energy enter as y = E_F/kT and u = E_d/kT, where k is Boltzmann's constant. The partition sum of one donor is 1 + g·exp(y − u).

M is the donor density. Both bands are treated in the Boltzmann approximation, with band edges E_c and E_v and effective densities of states N_c and N_v. The electron density is a·exp(y) with a = N_c·exp(−E_c/kT), and the hole density is b·exp(−y) with b = N_v·exp(E_v/kT).
-/

open Real

namespace DonorOccupationAndTheSlopeOf

/-- The derivative of the logarithm of the donor partition sum with respect to y is the probability that the donor holds a bound electron, 1/(1 + exp(u − y)/g). -/
theorem deriv_log_donor_partition_sum_eq_occupation (y u g : ℝ) (hg : 0 < g) :
    deriv (fun y ↦ log (1 + g * exp (y - u))) y = 1 / (1 + exp (u - y) / g) := by
  have hder : HasDerivAt (fun y ↦ log (1 + g * exp (y - u))) _ y :=
    ((((hasDerivAt_id' _).sub_const u).exp.const_mul g).const_add 1).log (by positivity)
  rw [hder.deriv]
  simp only [Real.exp_add, Real.exp_sub, Real.exp_neg]
  field_simp
  ring

/-- The net charge density divided by e is holes plus ionised donors minus electrons. Its negative derivative with respect to y is the sum of the electron density, the hole density and M times the product of the occupied and ionised donor fractions. -/
theorem neg_deriv_charge_density_eq_carriers_add_donor_term (y u g a b M : ℝ) (hg : 0 < g) (ha : 0 < a) (hb : 0 < b) (hM : 0 < M) :
    -deriv (fun y ↦ b * exp (-y) + M / (1 + g * exp (y - u)) - a * exp y) y = a * exp y + b * exp (-y) + M * (exp (u - y) / g) / (1 + exp (u - y) / g) ^ 2 := by
  have hder : HasDerivAt (fun y ↦ b * exp (-y) + M / (1 + g * exp (y - u)) - a * exp y) _ y :=
    (((hasDerivAt_id' _).fun_neg.exp.const_mul b).fun_add ((hasDerivAt_const _ M).fun_div ((((hasDerivAt_id' _).sub_const u).exp.const_mul g).const_add 1) (by positivity))).fun_sub ((hasDerivAt_id' _).exp.const_mul a)
  rw [hder.deriv]
  simp only [Real.exp_add, Real.exp_sub, Real.exp_neg]
  field_simp
  ring

end DonorOccupationAndTheSlopeOf
